import Mathlib

/-!
# Band parameters from the effective mass and g-factor of a direct conduction minimum

In a zinc-blende crystal, the s-like conduction minimum lies E₀ above the valence top and couples to p-like levels in second order. The split-off level lies Δ₀ below the valence top; the upper levels lie at E₇ and E₈ above it.

The mass m* and g-factor g* enter through kk = m₀/m* − 1 − C and nn = 1 + C′ − g*/2, where C and C′ are contributions of remote levels. The momentum-matrix energies are epg for the valence levels and epp for the upper ones. The level sums are s1 = 2/E₀ + 1/(E₀+Δ₀), d1 = 1/E₀ − 1/(E₀+Δ₀), s2 = 2/(E₈−E₀) + 1/(E₇−E₀) and d2 = 1/(E₇−E₀) − 1/(E₈−E₀).

In germanium, parity makes epp zero, and the splitting becomes Δ₀ = 3·ee·nn/(kk − 2·nn), with ee = E₀.
-/

open Real

namespace BandParametersFromTheEffectiveMass

/-- The stated expressions for the two momentum-matrix energies satisfy the effective-mass equation, in which the valence levels contribute positively and the upper levels negatively to kk. -/
theorem momentum_energies_satisfy_mass_equation (s1 s2 d1 d2 kk nn epg epp : ℝ) (hs1 : 0 < s1) (hs2 : 0 < s2) (hd1 : 0 < d1)
    (hd2 : 0 < d2) (hkk : 0 < kk) (hnn : 0 < nn)
    (eepg : epg = 3 * (kk * d2 + nn * s2) / (s1 * d2 + s2 * d1))
    (eepp : epp = 3 * (nn * s1 - kk * d1) / (s1 * d2 + s2 * d1)) :
    epg * s1 / 3 - epp * s2 / 3 = kk := by
  subst eepp eepg
  field_simp
  ring

/-- The same expressions satisfy the g-factor equation, in which the contributions of the valence and upper levels add up to nn. -/
theorem momentum_energies_satisfy_g_factor_equation (s1 s2 d1 d2 kk nn epg epp : ℝ) (hs1 : 0 < s1) (hs2 : 0 < s2) (hd1 : 0 < d1)
    (hd2 : 0 < d2) (hkk : 0 < kk) (hnn : 0 < nn)
    (eepg : epg = 3 * (kk * d2 + nn * s2) / (s1 * d2 + s2 * d1))
    (eepp : epp = 3 * (nn * s1 - kk * d1) / (s1 * d2 + s2 * d1)) :
    epg * d1 / 3 + epp * d2 / 3 = nn := by
  subst eepp eepg
  field_simp
  ring

/-- The derivative of the spin-orbit splitting with respect to kk, at fixed nn and gap, is −3·ee·nn/(kk − 2·nn)². -/
theorem deriv_splitting_wrt_reduced_mass_datum (kk nn ee : ℝ) (hkk : 0 < kk) (hnn : 0 < nn) (hee : 0 < ee) (hne : kk - 2 * nn ≠ 0)
    (hne1 : (kk - 2 * nn) ^ 2 ≠ 0) :
    deriv (fun kk ↦ 3 * ee * nn / (kk - 2 * nn)) kk = (-3) * ee * nn / (kk - 2 * nn) ^ 2 := by
  have hder : HasDerivAt (fun kk ↦ 3 * ee * nn / (kk - 2 * nn)) _ kk :=
    (hasDerivAt_const _ (3 * ee * nn)).fun_div ((hasDerivAt_id' _).sub_const (2 * nn)) hne
  rw [hder.deriv]
  ring

/-- The derivative of the spin-orbit splitting with respect to nn, at fixed kk and gap, is 3·ee·kk/(kk − 2·nn)². -/
theorem deriv_splitting_wrt_reduced_g_factor_datum (kk nn ee : ℝ) (hkk : 0 < kk) (hnn : 0 < nn) (hee : 0 < ee) (hne : kk - 2 * nn ≠ 0)
    (hne1 : (kk - 2 * nn) ^ 2 ≠ 0) :
    deriv (fun nn ↦ 3 * ee * nn / (kk - 2 * nn)) nn = 3 * ee * kk / (kk - 2 * nn) ^ 2 := by
  have hder : HasDerivAt (fun nn ↦ 3 * ee * nn / (kk - 2 * nn)) _ nn :=
    ((hasDerivAt_id' _).const_mul (3 * ee)).fun_div (((hasDerivAt_id' _).const_mul 2).const_sub kk) hne
  rw [hder.deriv]
  ring

end BandParametersFromTheEffectiveMass
